import Mathlib

/-!
# Two-pulse interference at a beam splitter: coincidences and visibility

Two independent light pulses, each without coherence between different photon numbers, enter the two ports of a lossless beam splitter with frequency-independent reflectance r and transmittance 1 − r. Ideal detectors count photons at both outputs over the whole pulse. The overlap m = Tr(ρ₁ρ₂) is that of the pulses' normalised one-photon density matrices.

The following are premises. One photon in each port gives a coincidence with probability r² + (1 − r)² − 2r(1 − r)m; two photons from one port split with probability 2r(1 − r). If each pulse has mean photon number ⟨N⟩ = n and ⟨N(N − 1)⟩ = gn², the mean product of the output counts at a balanced splitter (r = 1/2) is K = gn²/2 + n²(1 − m)/2. Its visibility is 1 − K/K₀, where K₀ is K at m = 0.
-/

open Real

namespace TwoPulseInterferenceAtABeam

/-- For weak coherent pulses of equal mean photon number, the leading-order coincidence contributions, divided by that mean squared, are r² + (1 − r)² − 2r(1 − r)m from one photon in each port and 2r(1 − r) from pairs in a single port. For positive r and m, they add up to 1 − 2r(1 − r)m. -/
theorem weak_coherent_coincidence_terms_sum (r m : ℝ) (hr : 0 < r) (hm : 0 < m) :
    r ^ 2 + (1 - r) ^ 2 - 2 * r * (1 - r) * m + 2 * r * (1 - r) = 1 - 2 * r * (1 - r) * m := by
  ring

/-- At a balanced splitter and for positive g, n and m, the visibility 1 − K/K₀ of the mean count product K = gn²/2 + n²(1 − m)/2 equals m/(1 + g), independent of the mean photon number n. -/
theorem balanced_visibility_eq_overlap_div_one_add_g (g n m : ℝ) (hg : 0 < g) (hn : 0 < n) (hm : 0 < m) :
    1 - (g * n ^ 2 / 2 + n ^ 2 * (1 - m) / 2) / (g * n ^ 2 / 2 + n ^ 2 / 2) = m / (1 + g) := by
  field_simp
  ring

end TwoPulseInterferenceAtABeam
